import Mathlib

/-!
# Germanium exchange between a nickel germanosilicide and a silicon–germanium alloy

A nickel germanosilicide Ni(Si₁₋ᵤGeᵤ) is in exchange equilibrium with an alloy Si₁₋zGe_z. Silicon and germanium mix ideally in both phases, so that u/(1 − u) = k·z/(1 − z). Here z is the germanium fraction of the alloy, and k = exp(−ΔG/(k_B·t)), with k_B the Boltzmann constant and t the absolute temperature. ΔG = hh − t·ss is the formation free energy of NiGe minus that of NiSi per formula unit, counted from pure nickel and from pure silicon and germanium in the crystal structure of the alloy. The corresponding differences in formation enthalpy and entropy, hh and ss, are taken as positive and independent of temperature. The germanium fraction u of the silicide is called lg where it is written as a function of w = ln(u/(1 − u)).
-/

open Real

namespace GermaniumExchangeBetweenANickelGermanosilicide

/-- The derivative of the silicide's germanium fraction with respect to the logarithm of its germanium-to-silicon ratio is the product of its germanium and silicon fractions. -/
theorem deriv_silicide_fraction_wrt_log_ratio (w lg : ℝ) (elg : lg = 1 / (1 + exp (-w))) :
    deriv (fun w ↦ 1 / (1 + exp (-w))) w = lg * (1 - lg) := by
  subst elg
  have hder : HasDerivAt (fun w ↦ 1 / (1 + exp (-w))) _ w :=
    (hasDerivAt_const _ 1).fun_div ((hasDerivAt_id' _).fun_neg.exp.const_add 1) (by positivity)
  rw [hder.deriv]
  field_simp
  ring

/-- The temperature derivative of −ΔG/t is the enthalpy difference divided by the square of the temperature. -/
theorem deriv_neg_free_energy_div_temperature (t hh ss : ℝ) (ht : 0 < t) (hhh : 0 < hh) (hss : 0 < ss) :
    deriv (fun t ↦ (-(hh - t * ss)) / t) t = hh / t ^ 2 := by
  have hder : HasDerivAt (fun t ↦ (-(hh - t * ss)) / t) _ t :=
    (((hasDerivAt_id' _).mul_const ss).const_sub hh).fun_neg.fun_div (hasDerivAt_id' _) (by positivity)
  rw [hder.deriv]
  ring

/-- At fixed k, the germanium fraction of the alloy minus that of the silicide has the derivative 1 − k/(1 − (1 − k)z)² with respect to the alloy's germanium fraction. -/
theorem deriv_composition_gap_wrt_alloy_fraction (z k : ℝ) (hz : 0 < z) (hk : 0 < k) (hne : 1 - z + k * z ≠ 0)
    (hne1 : (1 - (1 - k) * z) ^ 2 ≠ 0) :
    deriv (fun z ↦ z - k * z / (1 - z + k * z)) z = 1 - k / (1 - (1 - k) * z) ^ 2 := by
  have hder : HasDerivAt (fun z ↦ z - k * z / (1 - z + k * z)) _ z :=
    (hasDerivAt_id' _).fun_sub (((hasDerivAt_id' _).const_mul k).fun_div (((hasDerivAt_id' _).const_sub 1).fun_add ((hasDerivAt_id' _).const_mul k)) hne)
  rw [hder.deriv]
  ring

end GermaniumExchangeBetweenANickelGermanosilicide
